import Mathlib

/-!
# Hyperfine shifts of an s level in a one-electron atom

In a nonrelativistic one-electron atom with no external field, the Fermi contact interaction splits an s level. To first order in the nuclear magnetic moment, the hyperfine Hamiltonian is A I·S, where A is the hyperfine constant (an energy), and I and S are the nuclear and electron spins in units of ħ.

The symbol Js is the nuclear spin quantum number, physically at least 1/2; the theorems take it to be any positive real number. The electron has spin 1/2, so S² = 3/4, and the total spin quantum number F is Js + 1/2 or Js − 1/2. Squaring the total spin gives the energy shift A[F(F + 1) − Js(Js + 1) − 3/4]/2. The theorems take this formula as given and evaluate it, in units of A, for the two values of F.
-/

open Real

namespace HyperfineShiftsOfAnSLevel

/-- For total spin F = Js + 1/2, the hyperfine shift in units of A, [F(F + 1) − Js(Js + 1) − 3/4]/2, equals Js/2. -/
theorem hyperfine_shift_for_total_spin_nuclear_spin_plus_half (Js : ℝ) (hJs : 0 < Js) :
    ((Js + 1 / 2) * (Js + 3 / 2) - Js * (Js + 1) - 3 / 4) / 2 = Js / 2 := by
  ring

/-- For total spin F = Js − 1/2, the hyperfine shift in units of A, [F(F + 1) − Js(Js + 1) − 3/4]/2, equals −(Js + 1)/2. -/
theorem hyperfine_shift_for_total_spin_nuclear_spin_minus_half (Js : ℝ) (hJs : 0 < Js) :
    ((Js - 1 / 2) * (Js + 1 / 2) - Js * (Js + 1) - 3 / 4) / 2 = (-(Js + 1)) / 2 := by
  ring

end HyperfineShiftsOfAnSLevel
